import Mathlib

/-!
# Stress and displacement in a strained film stripe on a shear-compliant ridge

A long, linearly elastic cubic film stripe with a free top surface lies on a ridge of equal width that carries only shear and whose foot is fixed. The film's elastic constants are ca (C₁₁) and cb (C₁₂). The stripe has width w and thickness hh; the ridge has height tt and shear modulus gg. The coordinate x runs across the stripe from its centre. Before the edges are cut free, the film is under equal tensile stress s0 in both in-plane directions. From this state, ux is the displacement along x, and sx is the stress across the stripe after cutting, uniform through the thickness. The stiffness mm is the change of sx per change of strain across the stripe, with the strain along it fixed. The stress-transfer length is ls = √(mm·hh·tt/gg).
-/

open Real

namespace StressAndDisplacementInAStrained

/-- The two in-plane stiffnesses of the film, (ca² − cb²)/ca and cb(ca − cb)/ca, add up to (ca − cb)(ca + 2cb)/ca, the ratio of stress to strain under equal biaxial strain. -/
theorem sum_of_in_plane_stiffnesses_eq_biaxial_modulus (ca cb : ℝ) (hca : 0 < ca) (hcb : 0 < cb) :
    (ca ^ 2 - cb ^ 2) / ca + cb * (ca - cb) / ca = (ca - cb) * (ca + 2 * cb) / ca := by
  ring

/-- For the hyperbolic-sine displacement profile, mm times the derivative with respect to x equals sx − s0, where sx is the hyperbolic-cosine stress profile. -/
theorem displacement_profile_satisfies_stress_strain_law (x w hh tt gg mm s0 ls sx : ℝ) (hx : 0 < x) (hw : 0 < w) (hhh : 0 < hh) (htt : 0 < tt)
    (hgg : 0 < gg) (hmm : 0 < mm) (hs0 : 0 < s0) (els : ls = √(mm * hh * tt / gg))
    (esx : sx = s0 * (1 - cosh (x / ls) / cosh (w / (2 * ls)))) :
    mm * deriv (fun x ↦ (-(√(mm * hh * tt / gg) * s0 / mm)) * sinh (x / √(mm * hh * tt / gg)) / cosh (w / (2 * √(mm * hh * tt / gg)))) x = sx - s0 := by
  subst esx els
  have hder : HasDerivAt (fun x ↦ (-(√(mm * hh * tt / gg) * s0 / mm)) * sinh (x / √(mm * hh * tt / gg)) / cosh (w / (2 * √(mm * hh * tt / gg)))) _ x :=
    (((hasDerivAt_id' _).div_const (√(mm * hh * tt / gg))).sinh.const_mul (-(√(mm * hh * tt / gg) * s0 / mm))).div_const (cosh (w / (2 * √(mm * hh * tt / gg))))
  rw [hder.deriv]
  field_simp
  ring

/-- For the hyperbolic-cosine stress profile, the film thickness times the derivative of the stress with respect to x equals the shear traction gg·ux/tt, where ux is the hyperbolic-sine displacement profile. -/
theorem stress_profile_satisfies_force_balance (x w hh tt gg mm s0 ls ux : ℝ) (hx : 0 < x) (hw : 0 < w) (hhh : 0 < hh) (htt : 0 < tt)
    (hgg : 0 < gg) (hmm : 0 < mm) (hs0 : 0 < s0) (els : ls = √(mm * hh * tt / gg))
    (eux : ux = (-(ls * s0 / mm)) * sinh (x / ls) / cosh (w / (2 * ls))) :
    hh * deriv (fun x ↦ s0 * (1 - cosh (x / √(mm * hh * tt / gg)) / cosh (w / (2 * √(mm * hh * tt / gg))))) x = gg * ux / tt := by
  subst eux els
  have hder : HasDerivAt (fun x ↦ s0 * (1 - cosh (x / √(mm * hh * tt / gg)) / cosh (w / (2 * √(mm * hh * tt / gg))))) _ x :=
    ((((hasDerivAt_id' _).div_const (√(mm * hh * tt / gg))).cosh.div_const (cosh (w / (2 * √(mm * hh * tt / gg))))).const_sub 1).const_mul s0
  rw [hder.deriv]
  grind

/-- At the edge x = w/2, the stress profile lies below s0 by exactly s0, so the stress across the stripe is zero there. -/
theorem stress_drop_at_edge_eq_reference_stress (w hh tt gg mm s0 : ℝ) (hw : 0 < w) (hhh : 0 < hh) (htt : 0 < tt) (hgg : 0 < gg)
    (hmm : 0 < mm) (hs0 : 0 < s0) :
    s0 - s0 * (1 - cosh (w / 2 / √(mm * hh * tt / gg)) / cosh (w / (2 * √(mm * hh * tt / gg)))) = s0 := by
  field_simp
  ring

end StressAndDisplacementInAStrained
